import Mathlib

/-!
# Amplitude derivative and decay rate of a two-level emitter weakly coupled to a lossy cavity

A two-level emitter, modelling an SiV centre in diamond, starts excited and couples with strength g to an empty resonant cavity mode. The premises are the rotating-wave approximation, an initially uncorrelated vacuum reservoir, and no loss except photon escape at rate κ.

Here t is time, L = κ/2 is the half-width of the Lorentzian reservoir spectrum, G = 4g²/κ is the rate parameter of the coupling, and D = √(L² − 2GL), which enters through G = (L² − D²)/(2L). The theorems take t, L and D real and positive, which corresponds to weak coupling, G < L/2. The excited-state amplitude in the interaction picture is taken as given:

c(t) = exp(−Lt/2)·[cosh(Dt/2) + (L/D)·sinh(Dt/2)].

The symbol cd denotes the value c(t) itself. The time-convolutionless decay rate of the excited population is −2·(dc/dt)/c.
-/

open Real

namespace AmplitudeDerivativeAndDecayRateOf

/-- For weak coupling, the time derivative of the excited-state amplitude is −(GL/D)·exp(−Lt/2)·sinh(Dt/2). -/
theorem excited_amplitude_time_derivative (t L D G : ℝ) (ht : 0 < t) (hL : 0 < L) (hD : 0 < D) (eG : G = (L ^ 2 - D ^ 2) / (2 * L)) :
    deriv (fun t ↦ exp ((-L) * t / 2) * (cosh (D * t / 2) + L / D * sinh (D * t / 2))) t = (-G) * L / D * exp ((-L) * t / 2) * sinh (D * t / 2) := by
  subst eG
  have hder : HasDerivAt (fun t ↦ exp ((-L) * t / 2) * (cosh (D * t / 2) + L / D * sinh (D * t / 2))) _ t :=
    (((hasDerivAt_id' _).const_mul (-L)).div_const 2).exp.fun_mul ((((hasDerivAt_id' _).const_mul D).div_const 2).cosh.fun_add ((((hasDerivAt_id' _).const_mul D).div_const 2).sinh.const_mul (L / D)))
  rw [hder.deriv]
  field_simp
  ring

/-- For weak coupling, the time-convolutionless decay rate −2·(dc/dt)/c equals 2GL·sinh(Dt/2) / [D·cosh(Dt/2) + L·sinh(Dt/2)]. -/
theorem time_convolutionless_decay_rate_closed_form (t L D G cd : ℝ) (ht : 0 < t) (hL : 0 < L) (hD : 0 < D)
    (eG : G = (L ^ 2 - D ^ 2) / (2 * L))
    (ecd : cd = exp ((-L) * t / 2) * (cosh (D * t / 2) + L / D * sinh (D * t / 2))) :
    (-2) * deriv (fun t ↦ exp ((-L) * t / 2) * (cosh (D * t / 2) + L / D * sinh (D * t / 2))) t / cd = 2 * G * L * sinh (D * t / 2) / (D * cosh (D * t / 2) + L * sinh (D * t / 2)) := by
  subst ecd eG
  have hder : HasDerivAt (fun t ↦ exp ((-L) * t / 2) * (cosh (D * t / 2) + L / D * sinh (D * t / 2))) _ t :=
    (((hasDerivAt_id' _).const_mul (-L)).div_const 2).exp.fun_mul ((((hasDerivAt_id' _).const_mul D).div_const 2).cosh.fun_add ((((hasDerivAt_id' _).const_mul D).div_const 2).sinh.const_mul (L / D)))
  rw [hder.deriv]
  field_simp
  ring

end AmplitudeDerivativeAndDecayRateOf
